import Mathlib

/-!
# Threshold plateaus and transition width of a fully depleted film between two gates

A uniformly doped, fully ionised, fully depleted p-type film lies between two gated oxides. Ks, Kf and Kb are the capacitances per area of film, front oxide and back oxide. P2 = 2φF is twice the Fermi potential, Qs the magnitude of the acceptor charge per area, and pb the back surface potential. Mobile carriers form surface sheets. The potential pb is held at 0 in accumulation and at P2 in inversion; in between, the back surface is depleted and carries no sheet. At front threshold the front surface has potential P2 and no sheet.

The theorems start from the gate voltages that Poisson's equation and Gauss's law give at front threshold, each counted from its flat-band constant:

VT = P2 + (Ks·(P2 − pb) + Qs/2)/Kf (front threshold),

VB = pb + (Ks·(pb − P2) + Qs/2)/Kb (back gate, without back sheet).
-/

open Real

namespace ThresholdPlateausAndTransitionWidthOf

/-- The front threshold with the back surface accumulated (pb = 0) exceeds the one with the back surface inverted (pb = P2) by P2·Ks/Kf, independently of the acceptor charge Qs. -/
theorem threshold_plateau_difference (Ks Kf P2 Qs : ℝ) (hKs : 0 < Ks) (hKf : 0 < Kf) (hP2 : 0 < P2) (hQs : 0 < Qs) :
    P2 + (Ks * (P2 - 0) + Qs / 2) / Kf - (P2 + (Ks * (P2 - P2) + Qs / 2) / Kf) = P2 * Ks / Kf := by
  ring

/-- With the front surface at threshold, the back-gate voltage at which inversion begins (pb = P2) exceeds the one at which accumulation ends (pb = 0) by P2·(1 + Ks/Kb). -/
theorem back_gate_transition_width (Ks Kb P2 Qs : ℝ) (hKs : 0 < Ks) (hKb : 0 < Kb) (hP2 : 0 < P2) (hQs : 0 < Qs) :
    P2 + (Ks * (P2 - P2) + Qs / 2) / Kb - (0 + (Ks * (0 - P2) + Qs / 2) / Kb) = P2 * (1 + Ks / Kb) := by
  ring

/-- The derivative of VT with respect to pb, divided by that of VB, equals −Ks·Kb/(Kf·(Ks + Kb)). For a depleted back surface this ratio is the slope of the front threshold against the back-gate voltage. -/
theorem threshold_slope_between_plateaus (pb Ks Kf Kb P2 Qs : ℝ) (hpb : 0 < pb) (hKs : 0 < Ks) (hKf : 0 < Kf) (hKb : 0 < Kb)
    (hP2 : 0 < P2) (hQs : 0 < Qs)
    (hne : deriv (fun pb ↦ pb + (Ks * (pb - P2) + Qs / 2) / Kb) pb ≠ 0) :
    deriv (fun pb ↦ P2 + (Ks * (P2 - pb) + Qs / 2) / Kf) pb / deriv (fun pb ↦ pb + (Ks * (pb - P2) + Qs / 2) / Kb) pb = (-Ks) * Kb / (Kf * (Ks + Kb)) := by
  have hder1 : HasDerivAt (fun pb ↦ P2 + (Ks * (P2 - pb) + Qs / 2) / Kf) _ pb :=
    (((((hasDerivAt_id' _).const_sub P2).const_mul Ks).add_const (Qs / 2)).div_const Kf).const_add P2
  have hder2 : HasDerivAt (fun pb ↦ pb + (Ks * (pb - P2) + Qs / 2) / Kb) _ pb :=
    (hasDerivAt_id' _).fun_add (((((hasDerivAt_id' _).sub_const P2).const_mul Ks).add_const (Qs / 2)).div_const Kb)
  rw [hder1.deriv, hder2.deriv]
  field_simp
  ring

end ThresholdPlateausAndTransitionWidthOf
